import Mathlib

/-!
# Free sodium in an oxide with saturable chlorine sites

Sodium at a Si–SiO₂ interface has a conserved total density Nx, split into free ions and neutral atoms bound to chlorine sites of density Sx. Each site holds at most one atom. The free ions are dilute among M positions per area, binding lowers the free energy by a fixed Δ, and sodium does not otherwise interact. At temperature T, the equilibrium free density n obeys the mass-action law n(Sx − b)/b = Kx, with bound density b = Nx − n and dissociation constant Kx = M·exp(−Δ/(k_B·T)).

This makes n the positive root of P(n) = n² + (Sx − Nx + Kx)n − Kx·Nx. In the theorems, nx is a trial free density, not necessarily the equilibrium one, and Pq is P(nx). The symbol nknee denotes (√(Kx² + 4Kx·Sx) − Kx)/2. Densities are per area; nx, Nx, Sx and Kx are positive.
-/

open Real

namespace FreeSodiumInAnOxideWith

/-- The free density times the empty-site density Sx − Nx + nx, minus Kx times the bound density Nx − nx, equals the quadratic P(nx). -/
theorem mass_action_residual_eq_quadratic (nx Nx Sx Kx Pq : ℝ) (hnx : 0 < nx) (hNx : 0 < Nx) (hSx : 0 < Sx) (hKx : 0 < Kx)
    (ePq : Pq = nx ^ 2 + (Sx - Nx + Kx) * nx - Kx * Nx) :
    nx * (Sx - Nx + nx) - Kx * (Nx - nx) = Pq := by
  subst ePq
  ring

/-- At zero free density, where all sodium is bound, the quadratic P takes the value −Kx·Nx. -/
theorem quadratic_at_zero_free_density (Nx Sx Kx : ℝ) (hNx : 0 < Nx) (hSx : 0 < Sx) (hKx : 0 < Kx) :
    0 ^ 2 + (Sx - Nx + Kx) * 0 - Kx * Nx = (-Kx) * Nx := by
  ring

/-- At Nx − Sx, the total sodium density minus the chlorine site density, the quadratic P takes the value −Kx·Sx. -/
theorem quadratic_at_sodium_minus_sites (Nx Sx Kx : ℝ) (hNx : 0 < Nx) (hSx : 0 < Sx) (hKx : 0 < Kx) :
    (Nx - Sx) ^ 2 + (Sx - Nx + Kx) * (Nx - Sx) - Kx * Nx = (-Kx) * Sx := by
  ring

/-- At the free density Nx, where all sodium is free, the quadratic P takes the value Sx·Nx. -/
theorem quadratic_at_all_sodium_free (Nx Sx Kx : ℝ) (hNx : 0 < Nx) (hSx : 0 < Sx) (hKx : 0 < Kx) :
    Nx ^ 2 + (Sx - Nx + Kx) * Nx - Kx * Nx = Sx * Nx := by
  ring

/-- At the knee, where the total sodium density equals the site density Sx, the formula for the positive root of P reduces to nknee = (√(Kx² + 4Kx·Sx) − Kx)/2. -/
theorem free_density_formula_at_knee (Sx Kx nknee : ℝ) (hSx : 0 < Sx) (hKx : 0 < Kx)
    (enknee : nknee = (√(Kx ^ 2 + 4 * Kx * Sx) - Kx) / 2) :
    (Sx - Sx - Kx + √((Sx - Sx - Kx) ^ 2 + 4 * Kx * Sx)) / 2 = nknee := by
  subst enknee
  ring

/-- The quadratic P(nx) equals Sx·nx − (Nx − nx)(nx + Kx), in which the chlorine site density appears in the first term alone. -/
theorem quadratic_regrouped_by_site_density (nx Nx Sx Kx Pq : ℝ) (hnx : 0 < nx) (hNx : 0 < Nx) (hSx : 0 < Sx) (hKx : 0 < Kx)
    (ePq : Pq = nx ^ 2 + (Sx - Nx + Kx) * nx - Kx * Nx) :
    Pq = Sx * nx - (Nx - nx) * (nx + Kx) := by
  subst ePq
  ring

end FreeSodiumInAnOxideWith
